import Mathlib

/-!
# Rutherford scattering with target recoil: steps toward the laboratory cross-section

An ion (mass M₁, speed v, laboratory energy E, momentum P) scatters elastically and nonrelativistically off a free nucleus (mass M₂, initially at rest) in the repulsive potential κ/r. Here gs = M₁/M₂, th is the laboratory scattering angle, and cs = cos th.

Classically, bb is the impact parameter, aa = κ/(μv²) with reduced mass μ, and ph the orbit's polar angle from the arrival direction. Further, aob = aa/bb, yy stands for bb/r, and ym for bb/r at closest approach.

In the momentum description, xv is the ion's final laboratory momentum magnitude divided by P, Qx the squared momentum transfer divided by P², and hx the change in total kinetic energy divided by E.

For gs < 1, the laboratory cross-section, taken as given, is (κ/(2E))²(1−gs²)²/[S(S−cs)²] with S = √(1−gs² sin² th).
-/

open Real

namespace RutherfordScatteringWithTargetRecoilSteps

/-- The inverse separation along the Coulomb orbit, sin(ph)/bb − (aa/bb²)(1 − cos ph), has derivative 1/bb with respect to ph at ph = 0. -/
theorem inverse_separation_initial_slope (aa bb : ℝ) (haa : 0 < aa) (hbb : 0 < bb) :
    deriv (fun ph ↦ sin ph / bb - aa / bb ^ 2 * (1 - cos ph)) 0 = 1 / bb := by
  have hder : HasDerivAt (fun ph ↦ sin ph / bb - aa / bb ^ 2 * (1 - cos ph)) _ 0 :=
    ((hasDerivAt_id' _).sin.div_const bb).fun_sub (((hasDerivAt_id' _).cos.const_sub 1).const_mul (aa / bb ^ 2))
  rw [hder.deriv]
  norm_num

/-- For aob = 7/10, the quadratic 1 − yy² − 2·aob·yy factors as (ym − yy)(yy + ym + 2·aob), where ym = √(1 + aob²) − aob is the value of bb/r at closest approach. -/
theorem closest_approach_quadratic_factorization_at_seven_tenths (yy aob ym : ℝ) (hyy : 0 < yy) (eaob : aob = 7 / 10) (eym : ym = √(1 + aob ^ 2) - aob) :
    (ym - yy) * (yy + ym + 2 * aob) = 1 - yy ^ 2 - 2 * aob * yy := by
  subst eym eaob
  grind

/-- With Qx = 1 + xv² − 2·xv·cs, the relative change in total kinetic energy hx = xv² − 1 + gs·Qx equals the quadratic (1 + gs)·xv² − 2·gs·cs·xv − (1 − gs) in the momentum ratio xv. -/
theorem energy_balance_quadratic_in_momentum_ratio (gs th xv cs Qx hx : ℝ) (hgs : 0 < gs) (hth : 0 < th) (hxv : 0 < xv) (ecs : cs = cos th)
    (eQx : Qx = 1 + xv ^ 2 - 2 * xv * cs) (ehx : hx = xv ^ 2 - 1 + gs * Qx) :
    hx = (1 + gs) * xv ^ 2 - 2 * gs * cs * xv - (1 - gs) := by
  subst ehx eQx ecs
  ring

/-- At the laboratory scattering angle π, the angular factor (1 − gs²)²/[S(S − cs)²] of the cross-section equals (1 − gs²)²/4. -/
theorem angular_factor_at_backscattering (gs : ℝ) (hgs : 0 < gs)
    (hne : √(1 - gs ^ 2 * (sin π) ^ 2) * (√(1 - gs ^ 2 * (sin π) ^ 2) - cos π) ^ 2 ≠ 0) :
    (1 - gs ^ 2) ^ 2 / (√(1 - gs ^ 2 * (sin π) ^ 2) * (√(1 - gs ^ 2 * (sin π) ^ 2) - cos π) ^ 2) = (1 - gs ^ 2) ^ 2 / 4 := by
  norm_num

end RutherfordScatteringWithTargetRecoilSteps
